import Mathlib

/-!
# Energy denominators and orbital energy differences in the frequency-dependent Breit interaction

Two Dirac electrons exchange a transverse photon in Coulomb gauge, treated in second-order perturbation theory in atomic units. Electron 1 goes from orbital a to c, and electron 2 from b to d. The energies of a, b and c are ea, eb and ec. Energy is conserved, so d has energy ea + eb − ec. D = ea − ec is the energy transferred, and w is the photon energy. The energy denominator is D − w if electron 1 emits first and −D − w if electron 2 does. The interaction contains a term with one gradient for each electron. Written as a double commutator with the two Dirac Hamiltonians, this term yields, between orbitals, minus the product of the electrons' energy changes, divided by the squared speed of light.
-/

open Real

namespace EnergyDenominatorsAndOrbitalEnergyDifferences

/-- For positive photon energy w and positive energy transfer D with w ≠ D, the reciprocal energy denominators of the two time orders add up to −2w/(w² − D²). -/
theorem sum_of_reciprocal_denominators_of_two_time_orders (w D : ℝ) (hw : 0 < w) (hD : 0 < D) (hne : D - w ≠ 0) (hne1 : (-D) - w ≠ 0)
    (hne2 : w ^ 2 - D ^ 2 ≠ 0) :
    1 / (D - w) + 1 / ((-D) - w) = (-2) * w / (w ^ 2 - D ^ 2) := by
  field_simp
  ring

/-- With the energy of orbital d fixed by energy conservation as ea + eb − ec, minus the product of the two electrons' energy changes equals the squared energy transfer (ea − ec)². -/
theorem neg_product_of_energy_changes_eq_transfer_squared (ea eb ec : ℝ) :
    (-(ec - ea)) * (ea + eb - ec - eb) = (ea - ec) ^ 2 := by
  ring

end EnergyDenominatorsAndOrbitalEnergyDifferences
